import Mathlib

/-!
# Space-charge limit of the photocurrent density in a depleted layer

A steady photocurrent drifts across an undoped diode layer of thickness dd, area AA and permittivity ee, without diffusion or recombination. Unless generation is uniform, one carrier type crosses from the entry x = 0 to the exit x = dd. Carriers move at the saturated velocity vv where the driving field E is at least Em, and at vv·E/Em below that. VV is the voltage across the layer, including the built-in voltage; with a load resistance RR, it is the built-in plus source voltage. For saturated transport at current density JJ, Gauss's law gives E(x) = VV/dd + JJ·(x − dd/2)/(ee·vv). The space-charge limit is Jmax = 2·ee·vv·(VV/dd − Em)/dd, and the collapse current density is Jc = 2·ee·vv·VV/dd². The abbreviations are gg = JJ/(ee·vv), jj = JJ/Jc and k = Em·dd/VV.
-/

open Real

namespace SpaceChargeLimitOfThePhotocurrent

/-- The field profile for saturated transport has the slope dE/dx = JJ/(ee·vv), as Gauss's law requires. -/
theorem saturated_field_profile_slope (x dd vv VV JJ ee : ℝ) (hx : 0 < x) (hdd : 0 < dd) (hvv : 0 < vv) (hVV : 0 < VV)
    (hJJ : 0 < JJ) (hee : 0 < ee) :
    deriv (fun x ↦ VV / dd + JJ * (x - dd / 2) / (ee * vv)) x = JJ / (ee * vv) := by
  have hder : HasDerivAt (fun x ↦ VV / dd + JJ * (x - dd / 2) / (ee * vv)) _ x :=
    ((((hasDerivAt_id' _).sub_const (dd / 2)).const_mul JJ).div_const (ee * vv)).const_add (VV / dd)
  rw [hder.deriv]
  ring

/-- At the current density Jmax, the field at the entry x = 0 equals Em. -/
theorem entry_field_at_space_charge_limit (dd vv VV ee Em : ℝ) (hdd : 0 < dd) (hvv : 0 < vv) (hVV : 0 < VV) (hee : 0 < ee)
    (hEm : 0 < Em) :
    VV / dd + 2 * ee * vv * (VV / dd - Em) / dd * (0 - dd / 2) / (ee * vv) = Em := by
  field_simp
  ring

/-- At the current density Jmax, the field at the exit x = dd equals 2·VV/dd − Em. -/
theorem exit_field_at_space_charge_limit (dd vv VV ee Em : ℝ) (hdd : 0 < dd) (hvv : 0 < vv) (hVV : 0 < VV) (hee : 0 < ee)
    (hEm : 0 < Em) :
    VV / dd + 2 * ee * vv * (VV / dd - Em) / dd * (dd - dd / 2) / (ee * vv) = 2 * VV / dd - Em := by
  field_simp
  ring

/-- At the current density Jc, with the velocity held at vv, the field profile is 2·VV·x/dd², proportional to the distance from the entry. -/
theorem field_profile_at_collapse_current (x dd vv VV ee : ℝ) (hx : 0 < x) (hdd : 0 < dd) (hvv : 0 < vv) (hVV : 0 < VV)
    (hee : 0 < ee) :
    VV / dd + 2 * ee * vv * VV / dd ^ 2 * (x - dd / 2) / (ee * vv) = 2 * VV * x / dd ^ 2 := by
  field_simp
  ring

/-- At fixed voltage VV, the derivative of Jmax with respect to the thickness dd is −2·ee·vv·VV·(2 − Em·dd/VV)/dd³. -/
theorem space_charge_limit_thickness_derivative (dd vv VV ee Em : ℝ) (hdd : 0 < dd) (hvv : 0 < vv) (hVV : 0 < VV) (hee : 0 < ee)
    (hEm : 0 < Em) :
    deriv (fun dd ↦ 2 * ee * vv * (VV / dd - Em) / dd) dd = (-2) * ee * vv * VV * (2 - Em * dd / VV) / dd ^ 3 := by
  have hder : HasDerivAt (fun dd ↦ 2 * ee * vv * (VV / dd - Em) / dd) _ dd :=
    ((((hasDerivAt_const _ VV).fun_div (hasDerivAt_id' _) (by positivity)).sub_const Em).const_mul (2 * ee * vv)).fun_div (hasDerivAt_id' _) (by positivity)
  rw [hder.deriv]
  field_simp
  ring

/-- Let the current be I = 2C·(VV − Em·dd)/(τ + 2·RR·C), with capacitance C = ee·AA/dd and transit time τ = dd/vv. Then the entry field, lowered both by the voltage drop I·RR across the load and by the space charge, equals Em. -/
theorem entry_field_at_limiting_current_with_load (dd vv VV ee Em RR AA : ℝ) (hdd : 0 < dd) (hvv : 0 < vv) (hVV : 0 < VV) (hee : 0 < ee)
    (hEm : 0 < Em) (hRR : 0 < RR) (hAA : 0 < AA) :
    (VV - 2 * (ee * AA / dd) * (VV - Em * dd) / (dd / vv + 2 * RR * ee * AA / dd) / AA * AA * RR) / dd - 2 * (ee * AA / dd) * (VV - Em * dd) / (dd / vv + 2 * RR * ee * AA / dd) / AA * dd / (2 * ee * vv) = Em := by
  field_simp
  ring

/-- For x > 0, the field E(x) = √(2·gg·Em·x) satisfies (vv·E/Em)·dE/dx = gg·vv. This is Gauss's law for carriers drifting at the unsaturated velocity vv·E/Em. -/
theorem square_root_field_satisfies_slow_region_equation (x vv Em gg : ℝ) (hx : 0 < x) (hvv : 0 < vv) (hEm : 0 < Em) (hgg : 0 < gg) :
    vv * √(2 * gg * Em * x) / Em * deriv (fun x ↦ √(2 * gg * Em * x)) x = gg * vv := by
  have hder : HasDerivAt (fun x ↦ √(2 * gg * Em * x)) _ x :=
    ((hasDerivAt_id' _).const_mul (2 * gg * Em)).sqrt (by positivity)
  rw [hder.deriv]
  field_simp

/-- Take the expression gg·dd²/2 + Em·dd/2 − Em²/(24·gg) for the voltage across the slow and saturated regions together at zero entry field. With gg = 2·jj·VV/dd² and Em = k·VV/dd, this expression divided by VV equals jj + k/2 − k²/(48·jj). -/
theorem normalized_voltage_at_zero_entry_field (dd VV jj k : ℝ) (hdd : 0 < dd) (hVV : 0 < VV) (hjj : 0 < jj) (hk : 0 < k) :
    (2 * jj * VV / dd ^ 2 * dd ^ 2 / 2 + k * VV / dd * dd / 2 - (k * VV / dd) ^ 2 / (24 * (2 * jj * VV / dd ^ 2))) / VV = jj + k / 2 - k ^ 2 / (48 * jj) := by
  field_simp
  ring

/-- At jj = k/4, the normalized voltage jj + k/2 − k²/(48·jj) takes the value 2k/3. -/
theorem normalized_voltage_at_quarter_k (k : ℝ) (hk : 0 < k) :
    k / 4 + k / 2 - k ^ 2 / (48 * (k / 4)) = 2 * k / 3 := by
  field_simp
  ring

/-- For uniform pair generation, with the same vv for electrons and holes, take the field profile VV/dd + JJ·(x²/dd − x + dd/6)/(ee·vv). At JJ = 12·ee·vv·(VV/dd − Em)/dd, which is six times Jmax, its value at the midplane x = dd/2 equals Em. -/
theorem midplane_field_at_uniform_generation_limit (dd vv VV ee Em : ℝ) (hdd : 0 < dd) (hvv : 0 < vv) (hVV : 0 < VV) (hee : 0 < ee)
    (hEm : 0 < Em) :
    VV / dd + 12 * ee * vv * (VV / dd - Em) / dd * ((dd / 2) ^ 2 / dd - dd / 2 + dd / 6) / (ee * vv) = Em := by
  field_simp
  ring

end SpaceChargeLimitOfThePhotocurrent
